import Mathlib

/-!
# Elastic energy of a hydrogen-loaded metal film on a substrate

A metal film takes up hydrogen and would expand by the linear strain s if it were free, but it is bound to a substrate. The film is isotropic and linearly elastic, with Young's modulus Ey and Poisson ratio q. If the substrate is rigid, the film's elastic strains relative to the freely expanded metal are −s along both in-plane axes and zm along the normal.

If the substrate is elastic and held flat, both layers share the in-plane strain vv, measured from the hydrogen-free state. The stiffness kf is the film thickness times Ey/(1 − q). The substrate is a cubic crystal with a (001) face and elastic constants ca = C₁₁ and cb = C₁₂; kb is its thickness times ca + cb − 2cb²/ca.
-/

open Real

namespace ElasticEnergyOfAHydrogenLoaded

/-- For a rigidly clamped film with normal elastic strain 2q·s/(1 − q), the elastic energy density is Ey·s²/(1 − q). -/
theorem clamped_film_energy_density (Ey s q zm : ℝ) (hEy : 0 < Ey) (hs : 0 < s) (hq : 0 < q) (hne : 1 - q ≠ 0)
    (hne1 : (1 + q) * (1 - 2 * q) ≠ 0) (ezm : zm = 2 * q * s / (1 - q)) :
    Ey * q / ((1 + q) * (1 - 2 * q)) / 2 * (zm - 2 * s) ^ 2 + Ey / (2 * (1 + q)) * (2 * s ^ 2 + zm ^ 2) = Ey * s ^ 2 / (1 - q) := by
  subst ezm
  grind

/-- The derivative of the elastic energy per area of film and substrate with respect to their shared in-plane strain vv is 2(kf + kb) times the difference between vv and kf·s/(kf + kb). -/
theorem deriv_film_substrate_energy (s kf kb vv : ℝ) (hs : 0 < s) (hkf : 0 < kf) (hkb : 0 < kb) (hvv : 0 < vv) :
    deriv (fun vv ↦ kf * (s - vv) ^ 2 + kb * vv ^ 2) vv = 2 * (kf + kb) * (vv - kf * s / (kf + kb)) := by
  have hder : HasDerivAt (fun vv ↦ kf * (s - vv) ^ 2 + kb * vv ^ 2) _ vv :=
    ((((hasDerivAt_id' _).const_sub s).fun_pow 2).const_mul kf).fun_add (((hasDerivAt_id' _).fun_pow 2).const_mul kb)
  rw [hder.deriv]
  field_simp
  ring

/-- At the shared in-plane strain kf·s/(kf + kb), the elastic energy per area of film and substrate is kf·s²/(1 + kf/kb). -/
theorem film_substrate_energy_at_stationary_strain (s kf kb : ℝ) (hs : 0 < s) (hkf : 0 < kf) (hkb : 0 < kb) :
    kf * (s - kf * s / (kf + kb)) ^ 2 + kb * (kf * s / (kf + kb)) ^ 2 = kf * s ^ 2 / (1 + kf / kb) := by
  field_simp
  ring

/-- For a cubic crystal with strain vv along both in-plane cube axes and strain −2cb·vv/ca along the normal, the elastic energy density is (ca + cb − 2cb²/ca)·vv². -/
theorem cubic_substrate_energy_density_of_biaxial_strain (vv ca cb : ℝ) (hvv : 0 < vv) (hca : 0 < ca) (hcb : 0 < cb) :
    ca * (2 * vv ^ 2 + ((-2) * cb * vv / ca) ^ 2) / 2 + cb * (vv ^ 2 + 2 * vv * ((-2) * cb * vv / ca)) = (ca + cb - 2 * cb ^ 2 / ca) * vv ^ 2 := by
  field_simp
  ring

end ElasticEnergyOfAHydrogenLoaded
